import Mathlib

/-!
# Gaussian exponents in the image kernel for a Robin boundary

A particle of mass m moves on the half-line x > 0 with the Robin condition ψ′(0) = κψ(0). The kernel ⟨x|exp(−aA)|x′⟩, with A = −d²/dx², is built from the free kernel K₀(u) = exp(−u²/4a)/√(4πa). It consists of a source at x′, a point image at −x′ and a line of images at −x′ − s. The line contributes −2κJ, where J = ∫₀^∞ exp(−κs) K₀(u + s) ds = ½ exp(κu + κ²a) erfc z and z = u/(2√a) + κ√a.

In the theorems, kap is κ, a real inverse length of either sign; u = x + x′ > 0; s > 0 is the distance beyond the point image; and a > 0 is a squared length, ħ²/(2mk_BT) at temperature T. The theorems are two algebraic identities used to evaluate and rewrite J.
-/

open Real

namespace GaussianExponentsInTheImageKernel

/-- Completing the square in s, the exponent −κs − (u + s)²/(4a) of the integrand for the line of images equals κu + κ²a − (s + u + 2κa)²/(4a). -/
theorem image_line_exponent_complete_square (u a s kap : ℝ) (hu : 0 < u) (ha : 0 < a) (hs : 0 < s) :
    (-kap) * s - (u + s) ^ 2 / (4 * a) = kap * u + kap ^ 2 * a - (s + u + 2 * kap * a) ^ 2 / (4 * a) := by
  field_simp
  ring

/-- The square of the argument z = u/(2√a) + κ√a of the complementary error function equals u²/(4a) + κu + κ²a. -/
theorem erfc_argument_squared (u a kap : ℝ) (hu : 0 < u) (ha : 0 < a) :
    (u / (2 * √a) + kap * √a) ^ 2 = u ^ 2 / (4 * a) + kap * u + kap ^ 2 * a := by
  field_simp
  rw [Real.sq_sqrt (by positivity)]
  ring

end GaussianExponentsInTheImageKernel
